import Mathlib

/-!
# Silicide layer thickness after an anneal with linear ramps and a dwell

A silicide layer grows from zero thickness x during an anneal, with d(x²)/dt = K₀ exp(−W/z) at absolute temperature z. W is the activation energy divided by the Boltzmann constant, and K₀ is a constant. The temperature rises linearly at the rate p to the peak P, stays there for the dwell time D, and falls linearly at the rate q (a positive magnitude) to its starting value.

The equivalent time ts is the duration of an isothermal anneal at P that gives the same thickness. It is taken to leading order in P/W as ts = D + ramps, where ramps = (P²/W)(1/p + 1/q) is the contribution of both ramps. Up to an additive constant, ln x is then (−W/P + ln ts)/2, or (ln ts)/2 if the growth constant at P is held fixed.
-/

open Real

namespace SilicideLayerThicknessAfterAnAnneal

/-- The growth constant at temperature z, relative to its value at the peak, equals its own temperature derivative multiplied by z²/W. -/
theorem relative_growth_constant_eq_deriv_mul_sq_div (P W z : ℝ) (hP : 0 < P) (hW : 0 < W) (hz : 0 < z) :
    deriv (fun z ↦ exp ((-W) * (1 / z - 1 / P))) z * z ^ 2 / W = exp ((-W) * (1 / z - 1 / P)) := by
  have hder : HasDerivAt (fun z ↦ exp ((-W) * (1 / z - 1 / P))) _ z :=
    ((((hasDerivAt_const _ 1).fun_div (hasDerivAt_id' _) (by positivity)).sub_const (1 / P)).const_mul (-W)).exp
  rw [hder.deriv]
  field_simp
  ring

/-- The derivative of ln x with respect to ln p is minus half the heating ramp's share of the equivalent time. -/
theorem thickness_sensitivity_to_heating_rate (P D W p q ramps ts : ℝ) (hP : 0 < P) (hD : 0 < D) (hW : 0 < W) (hp : 0 < p) (hq : 0 < q)
    (eramps : ramps = P ^ 2 / W * (1 / p + 1 / q)) (ets : ts = D + ramps) :
    p * deriv (fun p ↦ ((-W) / P + log (D + P ^ 2 / W * (1 / p + 1 / q))) / 2) p = (-P ^ 2) / (W * p * ts) / 2 := by
  subst ets eramps
  have hder : HasDerivAt (fun p ↦ ((-W) / P + log (D + P ^ 2 / W * (1 / p + 1 / q))) / 2) _ p :=
    (((((((hasDerivAt_const _ 1).fun_div (hasDerivAt_id' _) (by positivity)).add_const (1 / q)).const_mul (P ^ 2 / W)).const_add D).log (by positivity)).const_add ((-W) / P)).div_const 2
  rw [hder.deriv]
  field_simp
  ring

/-- The derivative of ln x with respect to ln q is minus half the cooling ramp's share of the equivalent time. -/
theorem thickness_sensitivity_to_cooling_rate (P D W p q ramps ts : ℝ) (hP : 0 < P) (hD : 0 < D) (hW : 0 < W) (hp : 0 < p) (hq : 0 < q)
    (eramps : ramps = P ^ 2 / W * (1 / p + 1 / q)) (ets : ts = D + ramps) :
    q * deriv (fun q ↦ ((-W) / P + log (D + P ^ 2 / W * (1 / p + 1 / q))) / 2) q = (-P ^ 2) / (W * q * ts) / 2 := by
  subst ets eramps
  have hder : HasDerivAt (fun q ↦ ((-W) / P + log (D + P ^ 2 / W * (1 / p + 1 / q))) / 2) _ q :=
    (((((((hasDerivAt_const _ 1).fun_div (hasDerivAt_id' _) (by positivity)).const_add (1 / p)).const_mul (P ^ 2 / W)).const_add D).log (by positivity)).const_add ((-W) / P)).div_const 2
  rw [hder.deriv]
  field_simp
  ring

/-- The derivative of ln x with respect to ln D is half the dwell's share of the equivalent time. -/
theorem thickness_sensitivity_to_dwell_time (P D W p q ramps ts : ℝ) (hP : 0 < P) (hD : 0 < D) (hW : 0 < W) (hp : 0 < p) (hq : 0 < q)
    (eramps : ramps = P ^ 2 / W * (1 / p + 1 / q)) (ets : ts = D + ramps) :
    D * deriv (fun D ↦ ((-W) / P + log (D + P ^ 2 / W * (1 / p + 1 / q))) / 2) D = D / ts / 2 := by
  subst ets eramps
  have hder : HasDerivAt (fun D ↦ ((-W) / P + log (D + P ^ 2 / W * (1 / p + 1 / q))) / 2) _ D :=
    ((((hasDerivAt_id' _).add_const (P ^ 2 / W * (1 / p + 1 / q))).log (by positivity)).const_add ((-W) / P)).div_const 2
  rw [hder.deriv]
  ring

/-- With the growth constant at the peak temperature held fixed, the derivative of ln x with respect to ln W is minus half the share of both ramps in the equivalent time. -/
theorem thickness_sensitivity_to_activation_energy_at_fixed_peak_growth (P D W p q ramps ts : ℝ) (hP : 0 < P) (hD : 0 < D) (hW : 0 < W) (hp : 0 < p) (hq : 0 < q)
    (eramps : ramps = P ^ 2 / W * (1 / p + 1 / q)) (ets : ts = D + ramps) :
    W * deriv (fun W ↦ log (D + P ^ 2 / W * (1 / p + 1 / q)) / 2) W = (-ramps) / ts / 2 := by
  subst ets eramps
  have hder : HasDerivAt (fun W ↦ log (D + P ^ 2 / W * (1 / p + 1 / q)) / 2) _ W :=
    (((((hasDerivAt_const _ (P ^ 2)).fun_div (hasDerivAt_id' _) (by positivity)).mul_const (1 / p + 1 / q)).const_add D).log (by positivity)).div_const 2
  rw [hder.deriv]
  field_simp
  ring

end SilicideLayerThicknessAfterAnAnneal
